import Mathlib

/-!
# Sidewall taper from redeposited etch products

In a plasma etch, each silicon atom removed becomes one gas carrier. Carriers sticking to a gate sidewall build a film that shields the silicon beneath. The taper (tangent of the wall's angle from the vertical) is film growth rate over etch rate.

tt is time, ar the open silicon area, vol the reactor volume, rt the etch rate (depth per time); ns and nq are silicon atoms per volume of etched solid and film; sp is the carriers' mean speed. life is the carrier lifetime against all losses, but in the chamber-wall theorem against losses other than wall capture. pst and pw are sticking probabilities on sidewall and chamber wall, sw the chamber-wall area, gv the carrier flux arriving directly from the gas on the sidewall divided by that on an open horizontal surface. ra and rb are two etch rates, kk the taper from etch products alone, bb a constant additional film growth rate (negative for removal).
-/

open Real

namespace SidewallTaperFromRedepositedEtchProducts

/-- The carrier density that starts at zero and approaches its steady value exponentially satisfies the balance equation. Its time derivative equals the release rate by etching per reactor volume minus the density divided by the carrier lifetime. -/
theorem carrier_density_satisfies_balance (tt ar vol rt life ns : ℝ) (htt : 0 < tt) (har : 0 < ar) (hvol : 0 < vol) (hrt : 0 < rt)
    (hlife : 0 < life) (hns : 0 < ns) :
    deriv (fun tt ↦ life * ar * rt * ns / vol * (1 - exp ((-tt) / life))) tt = ar * rt * ns / vol - life * ar * rt * ns / vol * (1 - exp ((-tt) / life)) / life := by
  have hder : HasDerivAt (fun tt ↦ life * ar * rt * ns / vol * (1 - exp ((-tt) / life))) _ tt :=
    (((hasDerivAt_id' _).fun_neg.div_const life).exp.const_sub 1).const_mul (life * ar * rt * ns / vol)
  rw [hder.deriv]
  field_simp
  ring

/-- With chamber-wall capture and the other losses added as rates, the steady taper equals gv times the sidewall-to-chamber-wall sticking ratio, the ratio of open silicon area to chamber-wall area, and the solid-to-film silicon density ratio, divided by 1 + 4·vol/(pw·sp·sw·life). -/
theorem taper_with_chamber_wall_loss (ar vol life ns nq sp pst gv pw sw : ℝ) (har : 0 < ar) (hvol : 0 < vol)
    (hlife : 0 < life) (hns : 0 < ns) (hnq : 0 < nq) (hsp : 0 < sp) (hpst : 0 < pst)
    (hgv : 0 < gv) (hpw : 0 < pw) (hsw : 0 < sw) :
    gv * pst * sp * ar * ns / (4 * vol * nq) / (1 / life + pw * sp * sw / (4 * vol)) = gv * (pst / pw) * (ar / sw) * (ns / nq) / (1 + 4 * vol / (pw * sp * sw * life)) := by
  field_simp
  ring

/-- If the tapers at two different etch rates are kk + bb/ra and kk + bb/rb, the difference of the rate-weighted tapers divided by the difference of the rates gives kk, the taper from etch products alone. -/
theorem product_taper_from_two_etch_rates (ra rb kk bb : ℝ) (hra : 0 < ra) (hrb : 0 < rb) (hkk : 0 < kk) (hne : rb - ra ≠ 0) :
    (rb * (kk + bb / rb) - ra * (kk + bb / ra)) / (rb - ra) = kk := by
  field_simp
  ring

/-- For the same two tapers, the taper at ra minus the taper at rb, multiplied by both etch rates and divided by rb − ra, gives the additional film growth rate bb. -/
theorem additional_film_rate_from_two_etch_rates (ra rb kk bb : ℝ) (hra : 0 < ra) (hrb : 0 < rb) (hkk : 0 < kk) (hne : rb - ra ≠ 0) :
    ra * rb * (kk + bb / ra - (kk + bb / rb)) / (rb - ra) = bb := by
  field_simp
  ring

end SidewallTaperFromRedepositedEtchProducts
